import Mathlib

/-!
# Two identities for the Fermi function of a single level

A boron acceptor in silicon is modelled as a single fermion level in the grand-canonical ensemble at temperature T > 0, with β = 1/(k_B T). Its effective energy is ξ = E_A − μ + k_B T ln d, where E_A is the acceptor energy, μ the chemical potential and d the number of neutral states of equal energy. The empty (neutral) state has statistical weight 1 and the filled (ionised) state has weight exp(−βξ). The Fermi function is f(ξ) = 1/(exp(βξ) + 1).

In both theorems x is the dimensionless real number βξ, assumed positive. Thus 1/(exp x + 1) is f(ξ), 1/(exp(−x) + 1) is f(−ξ), and exp(−x) is the weight of the filled state.
-/

open Real

namespace TwoIdentitiesForTheFermiFunction

/-- For x = βξ > 0, the values of the Fermi function at ξ and −ξ add up to one: f(ξ) + f(−ξ) = 1. -/
theorem fermi_function_at_opposite_energies_sums_to_one (x : ℝ) (hx : 0 < x) :
    1 / (exp x + 1) + 1 / (exp (-x) + 1) = 1 := by
  simp only [Real.exp_add, Real.exp_sub, Real.exp_neg]
  field_simp
  ring

/-- For x = βξ > 0, the Fermi function f(ξ) equals the weight exp(−x) of the filled state divided by the sum exp(−x) + 1 of the weights of the filled and empty states. -/
theorem fermi_function_eq_normalised_weight_of_filled_state (x : ℝ) (hx : 0 < x) :
    1 / (exp x + 1) = exp (-x) / (exp (-x) + 1) := by
  simp only [Real.exp_add, Real.exp_sub, Real.exp_neg]
  field_simp
  ring

end TwoIdentitiesForTheFermiFunction
